import Mathlib

/-!
# Oscillation limit of a resonant-tunnelling diode with quasi-bound-state delay

For small signals of angular frequency w, a resonant-tunnelling diode is a series resistance rs plus a junction of geometric capacitance Cs and static current–voltage slope −Gs. Holes enter the well at a voltage-controlled rate and leave with lifetime ts. Their charge Qs sits at fraction a of the gap from emitter to collector; Qem is the emitter charge, Vs the junction voltage. stepI is the outgoing current change per unit voltage step, after time u.

The diode's resistance (real part of impedance) is rs − Gs(1+a·w²·ts²)/Das, becoming rs − Gs/Ds as a→0. For Gs·rs<1, x0s is the squared angular frequency of zero resistance without delay; bs, bas and Ss are abbreviations. With a series resistor–inductor load (inductance Ls; rs then includes the load resistance) and a→0, modes exp(s·time) obey a cubic with coefficients k0, k1, k2, k3.
-/

open Real

namespace OscillationLimitOfAResonantTunnelling

/-- The response stepI = −Gs(1 − exp(−u/ts)) to a unit voltage step satisfies the linearised rate equation of the well, ts·d(stepI)/du + stepI = −Gs, at times u > 0. -/
theorem step_response_solves_relaxation_equation (Gs ts u stepI : ℝ) (hGs : 0 < Gs) (hts : 0 < ts) (hu : 0 < u)
    (estepI : stepI = (-Gs) * (1 - exp ((-u) / ts))) :
    ts * deriv (fun u ↦ (-Gs) * (1 - exp ((-u) / ts))) u + stepI = -Gs := by
  subst estepI
  have hder : HasDerivAt (fun u ↦ (-Gs) * (1 - exp ((-u) / ts))) _ u :=
    (((hasDerivAt_id' _).fun_neg.div_const ts).exp.const_sub 1).const_mul (-Gs)
  rw [hder.deriv]
  field_simp
  ring

/-- With emitter charge Qem = Cs·Vs − (1 − a)Qs, the voltage drop a·Qem/Cs from emitter to well and the drop (1 − a)(Qem + Qs)/Cs from well to collector add up to Vs. -/
theorem voltage_drops_sum_to_junction_voltage (Cs a Vs Qs Qem : ℝ) (hCs : 0 < Cs) (ha : 0 < a) (hVs : 0 < Vs) (hQs : 0 < Qs)
    (eQem : Qem = Cs * Vs - (1 - a) * Qs) :
    a * Qem / Cs + (1 - a) * (Qem + Qs) / Cs = Vs := by
  subst eQem
  field_simp
  ring

/-- The expression (Ds − Gs/rs)/Cs², whose vanishing is the condition for zero resistance when a → 0, equals ts²·w⁴ + bs·w² − x0s, a quadratic in w². -/
theorem zero_resistance_condition_quadratic_in_squared_frequency (w Gs Cs ts rs Ds bs x0s : ℝ) (hw : 0 < w) (hGs : 0 < Gs) (hCs : 0 < Cs) (hts : 0 < ts)
    (hrs : 0 < rs) (eDs : Ds = (Gs + w ^ 2 * Cs * ts) ^ 2 + w ^ 2 * Cs ^ 2)
    (ebs : bs = 1 + 2 * Gs * ts / Cs) (ex0s : x0s = Gs * (1 / rs - Gs) / Cs ^ 2) :
    (Ds - Gs / rs) / Cs ^ 2 = ts ^ 2 * w ^ 4 + bs * w ^ 2 - x0s := by
  subst ex0s ebs eDs
  field_simp
  ring

/-- The square of Ss = √(1 + 4Gs·ts/Cs + 4Gs·ts²/(rs·Cs²)) equals bs² + 4ts²·x0s, the discriminant of the zero-resistance quadratic in w². -/
theorem discriminant_of_zero_resistance_quadratic (Gs Cs ts rs Ss bs x0s : ℝ) (hGs : 0 < Gs) (hCs : 0 < Cs) (hts : 0 < ts) (hrs : 0 < rs)
    (eSs : Ss = √(1 + 4 * Gs * ts / Cs + 4 * Gs * ts ^ 2 / (rs * Cs ^ 2)))
    (ebs : bs = 1 + 2 * Gs * ts / Cs) (ex0s : x0s = Gs * (1 / rs - Gs) / Cs ^ 2) :
    Ss ^ 2 = bs ^ 2 + 4 * ts ^ 2 * x0s := by
  subst ex0s ebs eSs
  rw [Real.sq_sqrt (by positivity)]
  ring

/-- The characteristic expression of the diode with a series resistor–inductor load, with rs the total series resistance, expands to k3·s³ + k2·s² + k1·s + k0. The identity is stated for real s > 0. -/
theorem loaded_diode_characteristic_cubic (Gs Cs ts rs Ls s k0 k1 k2 k3 : ℝ) (hGs : 0 < Gs) (hCs : 0 < Cs) (hts : 0 < ts)
    (hrs : 0 < rs) (hLs : 0 < Ls) (hs : 0 < s) (ek0 : k0 = 1 - Gs * rs)
    (ek1 : k1 = rs * Cs + ts - Gs * Ls) (ek2 : k2 = Cs * (Ls + rs * ts))
    (ek3 : k3 = Ls * Cs * ts) :
    (rs + s * Ls) * (Cs * ts * s ^ 2 + Cs * s - Gs) + 1 + s * ts = k3 * s ^ 3 + k2 * s ^ 2 + k1 * s + k0 := by
  subst ek3 ek2 ek1 ek0
  ring

/-- The Routh–Hurwitz combination k2·k1 − k3·k0 of the characteristic cubic equals Cs·[rs·ts(rs·Cs + ts) + rs·Cs·Ls − Gs·Ls²], with rs the total series resistance. -/
theorem hurwitz_determinant_of_loaded_diode (Gs Cs ts rs Ls k0 k1 k2 k3 : ℝ) (hGs : 0 < Gs) (hCs : 0 < Cs) (hts : 0 < ts)
    (hrs : 0 < rs) (hLs : 0 < Ls) (ek0 : k0 = 1 - Gs * rs)
    (ek1 : k1 = rs * Cs + ts - Gs * Ls) (ek2 : k2 = Cs * (Ls + rs * ts))
    (ek3 : k3 = Ls * Cs * ts) :
    k2 * k1 - k3 * k0 = Cs * (rs * ts * (rs * Cs + ts) + rs * Cs * Ls - Gs * Ls ^ 2) := by
  subst ek3 ek2 ek1 ek0
  ring

/-- Completing the square in Gs writes Ds − Gs/rs as (Gs + w²·Cs·ts − 1/(2rs))² plus the terms w²·Cs(rs·Cs + ts)/rs − 1/(4rs²), which do not contain Gs. -/
theorem zero_resistance_condition_completed_square_in_conductance (w Gs Cs ts rs Ds : ℝ) (hw : 0 < w) (hGs : 0 < Gs) (hCs : 0 < Cs) (hts : 0 < ts)
    (hrs : 0 < rs) (eDs : Ds = (Gs + w ^ 2 * Cs * ts) ^ 2 + w ^ 2 * Cs ^ 2) :
    Ds - Gs / rs = (Gs + w ^ 2 * Cs * ts - 1 / (2 * rs)) ^ 2 + w ^ 2 * Cs * (rs * Cs + ts) / rs - 1 / (4 * rs ^ 2) := by
  subst eDs
  field_simp
  ring

/-- For a well at fraction a of the gap, the expression (Das − Gs(1 + a·w²·ts²)/rs)/Cs², whose vanishing is the condition for zero resistance, equals ts²·w⁴ + bas·w² − x0s. This is the quadratic for a → 0 with bas in place of bs. -/
theorem zero_resistance_quadratic_for_finite_well_position (w Gs Cs ts rs a Das bs bas x0s : ℝ) (hw : 0 < w) (hGs : 0 < Gs) (hCs : 0 < Cs)
    (hts : 0 < ts) (hrs : 0 < rs) (ha : 0 < a)
    (eDas : Das = (Gs + w ^ 2 * Cs * ts) ^ 2 + w ^ 2 * (Cs - a * Gs * ts) ^ 2)
    (ebs : bs = 1 + 2 * Gs * ts / Cs)
    (ebas : bas = bs - a * Gs * ts / Cs * (2 + ts / Cs * (1 / rs - a * Gs)))
    (ex0s : x0s = Gs * (1 / rs - Gs) / Cs ^ 2) :
    (Das - Gs * (1 + a * w ^ 2 * ts ^ 2) / rs) / Cs ^ 2 = ts ^ 2 * w ^ 4 + bas * w ^ 2 - x0s := by
  subst ex0s ebas ebs eDas
  field_simp
  ring

end OscillationLimitOfAResonantTunnelling
